import Mathlib

/-!
# Fierz ambiguity in TRILEX and the half-filled Hubbard atom

The Hubbard interaction (Us is U > 0) is split into one charge and three spin channels with couplings U_ch = (3α−1)U and U_sp = (α−2/3)U; al is the free parameter α. The TRILEX self-energy uses screened interactions W_η = U_η/(1−U_η·P_η), with polarizations P_η, and a local vertex, to first order 1+(±U/2−U_η)·P_loc (+ for charge, − for spin; P_loc is the local part of the bubble P₀). fa is f(α) = 1/2+24(α−5/12)², the factor multiplying the nonlocal second-order self-energy. x0 is χ₀ = −P₀, taken positive. For the half-filled Hubbard atom, Gz is the Green's function G(z) = z/(z²−U²/4), and Dyson's equation reads Σ−U/2 = z−1/G. The variable z stands for the Matsubara frequency iω, but is real and positive in the theorems.
-/

open Real

namespace FierzAmbiguityInTrilexAndThe

/-- The weighted sum of squared couplings 2(U_ch² + 3U_sp²)/U² equals f(α) = 1/2 + 24(α − 5/12)². -/
theorem squared_couplings_eq_fierz_factor (al fa : ℝ) (efa : fa = 1 / 2 + 24 * (al - 5 / 12) ^ 2) :
    2 * ((3 * al - 1) ^ 2 + 3 * (al - 2 / 3) ^ 2) = fa := by
  subst efa
  ring

/-- Each coupling times the coefficient of P_loc in its first-order vertex, summed over the charge channel and the three spin channels, gives [U_ch(U/2 − U_ch) + 3U_sp(−U/2 − U_sp)]/U² = (1 − f(α))/2. -/
theorem vertex_correction_coefficient_eq_half_one_sub_fierz_factor (al fa : ℝ) (efa : fa = 1 / 2 + 24 * (al - 5 / 12) ^ 2) :
    (3 * al - 1) * (1 / 2 - (3 * al - 1)) + 3 * (al - 2 / 3) * ((-1) / 2 - (al - 2 / 3)) = (1 - fa) / 2 := by
  subst efa
  ring

/-- For U_sp = −U/3 (the value at α = 1/3) and polarization −χ₀, the screened spin interaction satisfies −3(W_sp − U_sp) = (U²/3)χ₀/(1 − Uχ₀/3), provided the denominator is nonzero. -/
theorem screened_spin_interaction_eq_spin_fluctuation_form (Us x0 : ℝ) (hUs : 0 < Us) (hx0 : 0 < x0) (hne : 1 - (-Us) / 3 * (-x0) ≠ 0)
    (hne1 : 1 - Us * x0 / 3 ≠ 0) :
    (-3) * ((-Us) / 3 / (1 - (-Us) / 3 * (-x0)) + Us / 3) = Us ^ 2 / 3 * x0 / (1 - Us * x0 / 3) := by
  grind

/-- Away from its poles, the atomic Green's function z/(z² − U²/4) is the average of 1/(z − U/2) and 1/(z + U/2). -/
theorem atomic_green_function_eq_two_pole_average (Us z Gz : ℝ) (hUs : 0 < Us) (hz : 0 < z) (hne : z ^ 2 - Us ^ 2 / 4 ≠ 0)
    (hne1 : z - Us / 2 ≠ 0) (eGz : Gz = z / (z ^ 2 - Us ^ 2 / 4)) :
    (1 / (z - Us / 2) + 1 / (z + Us / 2)) / 2 = Gz := by
  subst eGz
  grind

/-- For the half-filled atom, away from the poles of G, the self-energy beyond the constant U/2 is z − 1/G(z) = U²/(4z). -/
theorem atomic_self_energy_from_dyson_equation (Us z Gz : ℝ) (hUs : 0 < Us) (hz : 0 < z) (hne : z ^ 2 - Us ^ 2 / 4 ≠ 0) (hne1 : Gz ≠ 0)
    (eGz : Gz = z / (z ^ 2 - Us ^ 2 / 4)) :
    z - 1 / Gz = Us ^ 2 / (4 * z) := by
  subst eGz
  field_simp
  ring

end FierzAmbiguityInTrilexAndThe
